import Mathlib

/-!
# Magnetoelectric subbands of a parabolic quantum wire

An electron of charge −e and effective mass ma moves in the xy plane, in a wire along x with confining potential ma·w0²·y²/2. A uniform magnetic field B points along +z, with vector potential (−By, 0, 0). The cyclotron frequency is wc = eB/ma, and hb is ħ. For a plane wave of wavenumber k along the wire, the transverse motion has the effective potential Uk = (hb·k − ma·wc·y)²/(2·ma) + ma·w0²·y²/2. Om = √(w0² + wc²) is the combined frequency, and Ms = ma·Om²/w0² is the mass for motion along the wire. The state has transverse centre yk = hb·k·wc/(ma·Om²), mean velocity vk = hb·k/Ms along the wire, and energy Ek = hb²·k²/(2·Ms) above its subband bottom. The theorems take ma, w0, wc, hb, k and, where it occurs, the transverse coordinate y to be positive.
-/

open Real

namespace MagnetoelectricSubbandsOfAParabolicQuantum

/-- The effective transverse potential Uk equals a parabola of frequency Om, centred at yk and raised by Ek. -/
theorem effective_potential_is_shifted_parabola (y k ma w0 wc hb Om Ms Ek Uk yk : ℝ) (hy : 0 < y) (hk : 0 < k) (hma : 0 < ma)
    (hw0 : 0 < w0) (hwc : 0 < wc) (hhb : 0 < hb) (eOm : Om = √(w0 ^ 2 + wc ^ 2))
    (eMs : Ms = ma * Om ^ 2 / w0 ^ 2) (eEk : Ek = hb ^ 2 * k ^ 2 / (2 * Ms))
    (eUk : Uk = (hb * k - ma * wc * y) ^ 2 / (2 * ma) + ma * w0 ^ 2 * y ^ 2 / 2)
    (eyk : yk = hb * k * wc / (ma * Om ^ 2)) :
    Uk = ma * Om ^ 2 * (y - yk) ^ 2 / 2 + Ek := by
  subst eyk eUk eEk eMs eOm
  field_simp
  rw [Real.sq_sqrt (by positivity)]
  ring

/-- The group velocity (1/hb)·dEk/dk equals hb·k/ma − wc·yk, the local velocity along the wire at the centre yk. -/
theorem group_velocity_eq_local_velocity_at_centre (k ma w0 wc hb Om yk : ℝ) (hk : 0 < k) (hma : 0 < ma) (hw0 : 0 < w0) (hwc : 0 < wc)
    (hhb : 0 < hb) (eOm : Om = √(w0 ^ 2 + wc ^ 2)) (eyk : yk = hb * k * wc / (ma * Om ^ 2)) :
    deriv (fun k ↦ hb ^ 2 * k ^ 2 / (2 * (ma * (√(w0 ^ 2 + wc ^ 2)) ^ 2 / w0 ^ 2))) k / hb = hb * k / ma - wc * yk := by
  subst eyk eOm
  have hder : HasDerivAt (fun k ↦ hb ^ 2 * k ^ 2 / (2 * (ma * (√(w0 ^ 2 + wc ^ 2)) ^ 2 / w0 ^ 2))) _ k :=
    (((hasDerivAt_id' _).fun_pow 2).const_mul (hb ^ 2)).div_const (2 * (ma * (√(w0 ^ 2 + wc ^ 2)) ^ 2 / w0 ^ 2))
  rw [hder.deriv]
  field_simp
  rw [Real.sq_sqrt (by positivity)]
  ring

/-- The velocity vk along the wire equals w0²/wc times the transverse position yk of the centre. -/
theorem velocity_proportional_to_centre (k ma w0 wc hb Om Ms vk yk : ℝ) (hk : 0 < k) (hma : 0 < ma) (hw0 : 0 < w0) (hwc : 0 < wc)
    (hhb : 0 < hb) (eOm : Om = √(w0 ^ 2 + wc ^ 2)) (eMs : Ms = ma * Om ^ 2 / w0 ^ 2)
    (evk : vk = hb * k / Ms) (eyk : yk = hb * k * wc / (ma * Om ^ 2)) :
    vk = w0 ^ 2 * yk / wc := by
  subst eyk evk eMs eOm
  field_simp

/-- The kinetic energy ma·vk²/2 of the mean motion is the fraction w0²/Om² of the energy Ek above the subband bottom. -/
theorem kinetic_fraction_of_subband_energy (k ma w0 wc hb Om Ms Ek vk : ℝ) (hk : 0 < k) (hma : 0 < ma) (hw0 : 0 < w0) (hwc : 0 < wc)
    (hhb : 0 < hb) (eOm : Om = √(w0 ^ 2 + wc ^ 2)) (eMs : Ms = ma * Om ^ 2 / w0 ^ 2)
    (eEk : Ek = hb ^ 2 * k ^ 2 / (2 * Ms)) (evk : vk = hb * k / Ms) :
    ma * vk ^ 2 / 2 = w0 ^ 2 / Om ^ 2 * Ek := by
  subst evk eEk eMs eOm
  field_simp

/-- The confining potential at the centre yk is the fraction wc²/Om² of the energy Ek above the subband bottom. -/
theorem potential_fraction_of_subband_energy (k ma w0 wc hb Om Ms Ek yk : ℝ) (hk : 0 < k) (hma : 0 < ma) (hw0 : 0 < w0) (hwc : 0 < wc)
    (hhb : 0 < hb) (eOm : Om = √(w0 ^ 2 + wc ^ 2)) (eMs : Ms = ma * Om ^ 2 / w0 ^ 2)
    (eEk : Ek = hb ^ 2 * k ^ 2 / (2 * Ms)) (eyk : yk = hb * k * wc / (ma * Om ^ 2)) :
    ma * w0 ^ 2 * yk ^ 2 / 2 = wc ^ 2 / Om ^ 2 * Ek := by
  subst eyk eEk eMs eOm
  field_simp

/-- The number of centres per unit area for one subband and one spin direction, written as 1/(2π·dyk/dk) with nonzero denominator, equals the Landau degeneracy ma·wc/(2π·hb) times 1 + w0²/wc². -/
theorem centres_per_area_eq_landau_degeneracy_times_factor (k ma w0 wc hb : ℝ) (hk : 0 < k) (hma : 0 < ma) (hw0 : 0 < w0) (hwc : 0 < wc)
    (hhb : 0 < hb)
    (hne : 2 * π * deriv (fun k ↦ hb * k * wc / (ma * (√(w0 ^ 2 + wc ^ 2)) ^ 2)) k ≠ 0) :
    1 / (2 * π * deriv (fun k ↦ hb * k * wc / (ma * (√(w0 ^ 2 + wc ^ 2)) ^ 2)) k) = ma * wc / (2 * π * hb) * (1 + w0 ^ 2 / wc ^ 2) := by
  have hder : HasDerivAt (fun k ↦ hb * k * wc / (ma * (√(w0 ^ 2 + wc ^ 2)) ^ 2)) _ k :=
    (((hasDerivAt_id' _).const_mul hb).mul_const wc).div_const (ma * (√(w0 ^ 2 + wc ^ 2)) ^ 2)
  rw [hder.deriv]
  field_simp
  rw [Real.sq_sqrt (by positivity)]
  ring

/-- The local velocity (hb·k − ma·wc·y)/ma along the wire equals vk minus wc times the displacement y − yk from the centre. -/
theorem local_velocity_eq_mean_minus_linear_shear (y k ma w0 wc hb Om Ms vk yk : ℝ) (hy : 0 < y) (hk : 0 < k) (hma : 0 < ma) (hw0 : 0 < w0)
    (hwc : 0 < wc) (hhb : 0 < hb) (eOm : Om = √(w0 ^ 2 + wc ^ 2))
    (eMs : Ms = ma * Om ^ 2 / w0 ^ 2) (evk : vk = hb * k / Ms)
    (eyk : yk = hb * k * wc / (ma * Om ^ 2)) :
    (hb * k - ma * wc * y) / ma = vk - wc * (y - yk) := by
  subst eyk evk eMs eOm
  field_simp
  rw [Real.sq_sqrt (by positivity)]
  ring

end MagnetoelectricSubbandsOfAParabolicQuantum
